import Mathlib

/-!
# Kinetic and exchange energy in the Thomas–Fermi–Dirac atom: energy per electron, pressure and stationarity

In the Thomas–Fermi–Dirac atom, each volume element carries the kinetic and exchange energy of a uniform, nonrelativistic electron gas at zero temperature with both spin states equally occupied; the remaining energy is classical electrostatics. Hartree atomic units are used.

The symbol k is the local Fermi wave number. The electron density is n = k³/(3π²), and the kinetic plus exchange energy per volume is u = k⁵/(10π²) − k⁴/(4π³). Its derivative with respect to density is du/dn = k²/2 − k/π, and the pressure is P = n·du/dn − u. These expressions are taken as given.

Stationarity of the total energy at fixed electron number requires du/dn = μ + φ in the occupied region, where μ is the chemical potential and φ the electrostatic potential. The symbol U denotes the shifted potential μ + φ + 1/(2π²), so this condition reads k²/2 − k/π = U − 1/(2π²).
-/

open Real

namespace KineticAndExchangeEnergyInThe

/-- For k > 0, the kinetic plus exchange energy per electron, u/n, equals (3/10)(k − 5/(4π))² − 15/(32π²). -/
theorem energy_per_electron_completed_square (k : ℝ) (hk : 0 < k) :
    (k ^ 5 / (10 * π ^ 2) - k ^ 4 / (4 * π ^ 3)) / (k ^ 3 / (3 * π ^ 2)) = 3 / 10 * (k - 5 / (4 * π)) ^ 2 - 15 / (32 * π ^ 2) := by
  field_simp
  ring

/-- For k > 0, the pressure n·du/dn − u, with du/dn = k²/2 − k/π, factors as (k⁴/(15π²))·(k − 5/(4π)). -/
theorem pressure_factorization (k : ℝ) (hk : 0 < k) :
    k ^ 3 / (3 * π ^ 2) * (k ^ 2 / 2 - k / π) - (k ^ 5 / (10 * π ^ 2) - k ^ 4 / (4 * π ^ 3)) = k ^ 4 / (15 * π ^ 2) * (k - 5 / (4 * π)) := by
  ring

/-- For U > 0, the value k = 1/π + √(2U) satisfies the stationarity condition k²/2 − k/π = U − 1/(2π²). -/
theorem upper_root_solves_stationarity_condition (U : ℝ) (hU : 0 < U) :
    (1 / π + √(2 * U)) ^ 2 / 2 - (1 / π + √(2 * U)) / π = U - 1 / (2 * π ^ 2) := by
  grind

/-- For U > 0, the value k = 1/π − √(2U) also satisfies the stationarity condition k²/2 − k/π = U − 1/(2π²). -/
theorem lower_root_solves_stationarity_condition (U : ℝ) (hU : 0 < U) :
    (1 / π - √(2 * U)) ^ 2 / 2 - (1 / π - √(2 * U)) / π = U - 1 / (2 * π ^ 2) := by
  grind

end KineticAndExchangeEnergyInThe
